import Mathlib

/-!
# Coherent image of a straight edge: intensity levels on the two sides

A thin straight edge at x = 0 is lit by a monochromatic scalar plane wave along the optical axis and imaged through a clear, aberration-free pupil. The reference region x > 0 has transmittance 1. The region x < 0 has intensity ratio T > 0 and phase difference phi relative to it. With x referred to the object, the image intensity relative to a uniform object of transmittance 1 is

I = (1 + T + 2√T cos phi)/4 + (1 − T) Si(v)/π + (1 + T − 2√T cos phi) Si(v)²/π².

Here Si is the sine integral and v = 2π NA x/λ, with object-side numerical aperture NA and vacuum wavelength λ. Si(v) tends to π/2 far into the reference region and to −π/2 far into the other. The theorems take the profile as given and evaluate it at these two values.
-/

open Real

namespace CoherentImageOfAStraightEdge

/-- With Si(v) replaced by π/2, its limiting value far into the reference region, the expression for the relative intensity equals 1 for every T > 0 and every phase difference phi. -/
theorem intensity_eq_one_at_reference_side_value (T phi : ℝ) (hT : 0 < T) :
    (1 + T + 2 * √T * cos phi) / 4 + (1 - T) * (π / 2) / π + (1 + T - 2 * √T * cos phi) * (π / 2) ^ 2 / π ^ 2 = 1 := by
  field_simp
  ring

/-- With Si(v) replaced by −π/2, its limiting value far into the region x < 0, the expression for the relative intensity equals that region's intensity ratio T, for every T > 0 and every phase difference phi. -/
theorem intensity_eq_ratio_at_other_side_value (T phi : ℝ) (hT : 0 < T) :
    (1 + T + 2 * √T * cos phi) / 4 + (1 - T) * ((-π) / 2) / π + (1 + T - 2 * √T * cos phi) * ((-π) / 2) ^ 2 / π ^ 2 = T := by
  field_simp
  ring

end CoherentImageOfAStraightEdge
